import Mathlib

/-!
# A polarisable dipole in the field of its images in a periodic cubic cell

A neutral polar molecule with fixed nuclei occupies a periodic cubic cell of volume w (Gaussian units). It is a point dipole whose component along a principal axis responds linearly to the local field F: p = q0 + a·F. Here q0 is the permanent dipole, a the isolated molecule's polarisability along that axis, and a2 that along another principal axis. With zero average internal field, the images add 4πp/(3w) to the applied field Ef, and the energy per cell is U(p) = (p−q0)²/(2a) − 2πp²/(3w) − p·Ef. With y = 4πa/(3w), the apparent polarisability is a* = a/(1−y) and the dielectric constant is ε = 1 + 4πa*/w. Under a more general boundary condition, specified by the number nu, the molecular charges produce an average field −4π·nu·p/w. The theorems take a, a2, w, q0, Ef and nu positive and all denominators nonzero.
-/

open Real

namespace APolarisableDipoleInTheField

/-- At the dipole p = (q0 + a·Ef)/(1−y), the energy per cell U(p) equals −(2π·q0²/(3w) + q0·Ef + a·Ef²/2)/(1−y). -/
theorem energy_at_self_consistent_dipole (a w q0 Ef : ℝ) (ha : 0 < a) (hw : 0 < w) (hq0 : 0 < q0) (hEf : 0 < Ef)
    (hne : 1 - 4 * π * a / (3 * w) ≠ 0) :
    ((q0 + a * Ef) / (1 - 4 * π * a / (3 * w)) - q0) ^ 2 / (2 * a) - 2 * π * ((q0 + a * Ef) / (1 - 4 * π * a / (3 * w))) ^ 2 / (3 * w) - (q0 + a * Ef) / (1 - 4 * π * a / (3 * w)) * Ef = (-(2 * π * q0 ^ 2 / (3 * w) + q0 * Ef + a * Ef ^ 2 / 2)) / (1 - 4 * π * a / (3 * w)) := by
  grind

/-- The derivative with respect to the applied field Ef of (2π·q0²/(3w) + q0·Ef + a·Ef²/2)/(1−y), which is minus the energy at the self-consistent dipole, equals that dipole, (q0 + a·Ef)/(1−y). -/
theorem neg_energy_field_derivative_eq_dipole (a w q0 Ef : ℝ) (ha : 0 < a) (hw : 0 < w) (hq0 : 0 < q0) (hEf : 0 < Ef)
    (hne : 1 - 4 * π * a / (3 * w) ≠ 0) :
    deriv (fun Ef ↦ (2 * π * q0 ^ 2 / (3 * w) + q0 * Ef + a * Ef ^ 2 / 2) / (1 - 4 * π * a / (3 * w))) Ef = (q0 + a * Ef) / (1 - 4 * π * a / (3 * w)) := by
  have hder : HasDerivAt (fun Ef ↦ (2 * π * q0 ^ 2 / (3 * w) + q0 * Ef + a * Ef ^ 2 / 2) / (1 - 4 * π * a / (3 * w))) _ Ef :=
    ((((hasDerivAt_id' _).const_mul q0).const_add (2 * π * q0 ^ 2 / (3 * w))).fun_add ((((hasDerivAt_id' _).fun_pow 2).const_mul a).div_const 2)).div_const (1 - 4 * π * a / (3 * w))
  rw [hder.deriv]
  ring

/-- The difference of the apparent polarisabilities along two principal axes equals the isolated molecule's difference a − a2 divided by (1−y)(1−y₂), where y₂ = 4π·a2/(3w). -/
theorem apparent_polarisability_anisotropy (a a2 w : ℝ) (ha : 0 < a) (ha2 : 0 < a2) (hw : 0 < w) (hne : 1 - 4 * π * a / (3 * w) ≠ 0)
    (hne1 : 1 - 4 * π * a2 / (3 * w) ≠ 0)
    (hne2 : (1 - 4 * π * a / (3 * w)) * (1 - 4 * π * a2 / (3 * w)) ≠ 0) :
    a / (1 - 4 * π * a / (3 * w)) - a2 / (1 - 4 * π * a2 / (3 * w)) = (a - a2) / ((1 - 4 * π * a / (3 * w)) * (1 - 4 * π * a2 / (3 * w))) := by
  grind

/-- With ε = 1 + 4πa*/w, the quantity (ε+2)/3 equals the enhancement factor 1/(1−y). -/
theorem enhancement_factor_from_dielectric_constant (a w : ℝ) (ha : 0 < a) (hw : 0 < w) (hne : 1 - 4 * π * a / (3 * w) ≠ 0) :
    (3 + 4 * π / w * a / (1 - 4 * π * a / (3 * w))) / 3 = 1 / (1 - 4 * π * a / (3 * w)) := by
  grind

/-- The dipole p = (q0 + a·Ef)/(1 − (1 − 3·nu)·y) satisfies the response law p = q0 + a·F with the local field F = Ef − 4π·nu·p/w + 4πp/(3w). -/
theorem dipole_self_consistent_for_general_boundary_condition (a w q0 Ef nu : ℝ) (ha : 0 < a) (hw : 0 < w) (hq0 : 0 < q0) (hEf : 0 < Ef) (hnu : 0 < nu)
    (hne : 1 - (1 - 3 * nu) * 4 * π * a / (3 * w) ≠ 0) :
    q0 + a * (Ef - 4 * π * nu * ((q0 + a * Ef) / (1 - (1 - 3 * nu) * 4 * π * a / (3 * w))) / w + 4 * π * ((q0 + a * Ef) / (1 - (1 - 3 * nu) * 4 * π * a / (3 * w))) / (3 * w)) = (q0 + a * Ef) / (1 - (1 - 3 * nu) * 4 * π * a / (3 * w)) := by
  grind

end APolarisableDipoleInTheField
